import Mathlib

/-!
# Algebraic identities for the thermal noise of an RLC loop and a quartz crystal

A series loop of resistance R, inductance L and capacitance C is driven by its resistor's thermal noise. Here w is the angular frequency, wa = 1/√(LC) the angular resonance frequency and ga = R/L the damping rate. The charge and current spectra have the denominator (wa² − w²)² + ga²·w².

A quartz crystal is modelled as such a series branch, with capacitance cc = C, parallel to an electrode capacitance cp. The capacitor cc carries the charge qa, and cp carries Nt − qa; the total charge Nt is conserved with open terminals. Write Cₑ = cc·cp/(cc + cp) and p = qa − Nt·cc/(cc + cp). At fixed Nt, equipartition gives the terminal voltage the variance kT·Cₑ/cp², with Boltzmann's constant k and temperature T. All variables, including the charges, are taken positive.
-/

open Real

namespace AlgebraicIdentitiesForTheThermalNoise

/-- The denominator (wa² − w²)² + ga²·w² of the charge and current spectra equals w²·(u² + ga²), where u = w − wa²/w is the detuning. -/
theorem spectral_denominator_in_terms_of_detuning (w wa ga : ℝ) (hw : 0 < w) (hwa : 0 < wa) (hga : 0 < ga) :
    (wa ^ 2 - w ^ 2) ^ 2 + ga ^ 2 * w ^ 2 = w ^ 2 * ((w - wa ^ 2 / w) ^ 2 + ga ^ 2) := by
  field_simp
  ring

/-- The factor Cₑ/cp², which multiplies kT in the open-circuit voltage variance, equals 1/cp − 1/(cc + cp). -/
theorem voltage_variance_factor_eq_difference_of_inverse_capacitances (cc cp : ℝ) (hcc : 0 < cc) (hcp : 0 < cp) :
    cc * cp / (cc + cp) / cp ^ 2 = 1 / cp - 1 / (cc + cp) := by
  field_simp
  ring

/-- The electric energy of the two capacitors, with charge qa on cc and Nt − qa on cp, equals Nt²/(2(cc + cp)) + p²/(2Cₑ). -/
theorem electric_energy_splits_into_total_charge_and_displacement_terms (cc cp qa Nt : ℝ) (hcc : 0 < cc) (hcp : 0 < cp) (hqa : 0 < qa) (hNt : 0 < Nt) :
    qa ^ 2 / (2 * cc) + (Nt - qa) ^ 2 / (2 * cp) = Nt ^ 2 / (2 * (cc + cp)) + (qa - Nt * cc / (cc + cp)) ^ 2 / (2 * cc * cp / (cc + cp)) := by
  field_simp
  ring

/-- The terminal voltage (Nt − qa)/cp across the electrode capacitance equals Nt/(cc + cp) − p/cp. -/
theorem terminal_voltage_splits_into_total_charge_and_displacement_terms (cc cp qa Nt : ℝ) (hcc : 0 < cc) (hcp : 0 < cp) (hqa : 0 < qa) (hNt : 0 < Nt) :
    (Nt - qa) / cp = Nt / (cc + cp) - (qa - Nt * cc / (cc + cp)) / cp := by
  field_simp
  ring

end AlgebraicIdentitiesForTheThermalNoise
